import Mathlib

/-!
# Donor–vacancy clusters in SiGe: derivatives of the Fermi–Dirac occupation and of the alloy factor

Donors in a diamond-lattice semiconductor are shared, in equilibrium at temperature T, between ions and dilute neutral donor–vacancy clusters; k is Boltzmann's constant. Conduction electrons have the Fermi–Dirac occupation φ = 1/(1 + exp(t − eta)), where t is a state's energy and eta the Fermi level, both measured from the conduction-band edge in units of kT.

In a random SiGe alloy, each host site holds Si independently with probability xx. A P₄V cluster (four phosphorus atoms around a vacancy) is assumed to border 12 host sites, each Si atom there raising its free energy by ε. The Boltzmann factor per bordering Si atom is ww = exp(−ε/kT). Alloying multiplies the mass-action constant for clustering by the alloy factor (1 − xx + xx·ww)¹². The derivative of this factor's logarithm with respect to ww, times ww, is the mean number of Si atoms bordering a cluster.
-/

open Real

namespace DonorVacancyClustersInSigeDerivatives

/-- For a state above the conduction-band edge (t > 0), the derivative of the Fermi–Dirac occupation φ with respect to the reduced Fermi level eta is φ(1 − φ). -/
theorem fermi_occupation_deriv_wrt_reduced_fermi_level (t eta : ℝ) (ht : 0 < t) :
    deriv (fun eta ↦ 1 / (1 + exp (t - eta))) eta = 1 / (1 + exp (t - eta)) * (1 - 1 / (1 + exp (t - eta))) := by
  have hder : HasDerivAt (fun eta ↦ 1 / (1 + exp (t - eta))) _ eta :=
    (hasDerivAt_const _ 1).fun_div (((hasDerivAt_id' _).const_sub t).exp.const_add 1) (by positivity)
  rw [hder.deriv]
  field_simp
  ring

/-- For positive ww and xx with 1 − xx + xx·ww ≠ 0, ww times the derivative of ln[(1 − xx + xx·ww)¹²] with respect to ww equals 12·xx·ww/(1 − xx + xx·ww). In the model, this is the mean number of Si atoms bordering a cluster. -/
theorem mean_bordering_si_from_log_deriv_of_alloy_factor (ww xx : ℝ) (hww : 0 < ww) (hxx : 0 < xx) (hne : 1 - xx + xx * ww ≠ 0) :
    ww * deriv (fun ww ↦ log ((1 - xx + xx * ww) ^ 12)) ww = 12 * xx * ww / (1 - xx + xx * ww) := by
  have hder : HasDerivAt (fun ww ↦ log ((1 - xx + xx * ww) ^ 12)) _ ww :=
    ((((hasDerivAt_id' _).const_mul xx).const_add (1 - xx)).fun_pow 12).log (by positivity)
  rw [hder.deriv]
  grind

end DonorVacancyClustersInSigeDerivatives
